import Mathlib

/-!
# Second-order Stark coefficients of a hydrogen-like ion from so(2,1) ladder elements

A nonrelativistic, spinless hydrogen-like ion (nuclear charge Z, energy −1/(2λ²), atomic units) sits in a uniform field F. In rescaled parabolic coordinates ξ, η, the Schrödinger equation separates into operators T₃ + fξ²/4 and T₃ − fη²/4, with f = Fλ³, whose eigenvalues sum to Zλ. Each T₃ is an so(2,1) generator with unit-spaced eigenvalues a = nᵢ + (mq+1)/2. Here n₁, n₂ are the parabolic quantum numbers, mq = |m| is the absolute magnetic quantum number, nq is the principal quantum number, kq = n₁−n₂, and cas = (mq²−1)/4.

The squared ladder matrix elements gm2, gm1, gp1, gp2 belong to the steps a−2→a−1, a−1→a, a→a+1, a+1→a+2. Their values and the form of the second-order perturbation sum are taken as given. The coefficient of f² in one operator's eigenvalue is sec; in Zλ it is −nq·S/16.
-/

open Real

namespace SecondOrderStarkCoefficientsOfA

/-- For a > 0 and mq > 0, the second-order perturbation sum for one parabolic coordinate, over the intermediate states a±1 and a±2, equals sec = −a(68a² − 9mq² + 19)/16. -/
theorem second_order_sum_closed_form (a mq cas gm1 gm2 gp1 gp2 sec : ℝ) (ha : 0 < a) (hmq : 0 < mq)
    (ecas : cas = (mq ^ 2 - 1) / 4) (egm1 : gm1 = a * (a - 1) - cas)
    (egm2 : gm2 = (a - 1) * (a - 2) - cas) (egp1 : gp1 = a * (a + 1) - cas)
    (egp2 : gp2 = (a + 1) * (a + 2) - cas)
    (esec : sec = (-a) * (68 * a ^ 2 - 9 * mq ^ 2 + 19) / 16) :
    -(((2 * a + 1) ^ 2 * gp1 - (2 * a - 1) ^ 2 * gm1) / 4 + (gp1 * gp2 - gm1 * gm2) / 32) = sec := by
  subst esec egp2 egp1 egm2 egm1 ecas
  ring

/-- For positive mq, nq and kq, the second-order coefficients of the ξ part, at a = (nq + kq)/2, and of the η part, at a = (nq − kq)/2, add up to −nq·S/16, where S = 17nq² + 51kq² − 9mq² + 19. -/
theorem sum_of_xi_and_eta_second_order_coefficients (mq nq kq S : ℝ) (hmq : 0 < mq) (hnq : 0 < nq) (hkq : 0 < kq)
    (eS : S = 17 * nq ^ 2 + 51 * kq ^ 2 - 9 * mq ^ 2 + 19) :
    (-((nq + kq) / 2)) * (68 * ((nq + kq) / 2) ^ 2 - 9 * mq ^ 2 + 19) / 16 + (-((nq - kq) / 2)) * (68 * ((nq - kq) / 2) ^ 2 - 9 * mq ^ 2 + 19) / 16 = (-nq) * S / 16 := by
  subst eS
  ring

end SecondOrderStarkCoefficientsOfA
